import Mathlib

/-!
# The Langevin function and the Debye equation for a polar gas

Rigid linear molecules (dipole moment μ, polarisability α, number density n) orient independently in a static Lorentz local field E at temperature T. The constants k, N_A and ε₀ are Boltzmann's constant, Avogadro's constant and the vacuum permittivity.

With x = μE/(kT), the classical orientational partition function is (sinh x)/x. In weak fields the relative permittivity is ε = 1 + 3u/(1−u), where u = n(α + μ²/(3kT))/(3ε₀) < 1 is written uu. The molar polarisation follows the Debye equation P = a + b/t, with t = T, a = N_Aα/(3ε₀) and b = N_Aμ²/(9ε₀k).

For quantised rotation with levels BJ(J+1), q = B/k is the rotational temperature. To first order in q/T, the Debye plot of P against v = 1/T becomes the parabola P = a + bv − bqv²/3. The symbols v1 and v2 are two inverse temperatures on this plot.
-/

open Real

namespace TheLangevinFunctionAndTheDebye

/-- For x > 0, the derivative of ln((sinh x)/x), the logarithm of the orientational partition function, with respect to x is the Langevin function coth x − 1/x. -/
theorem deriv_log_partition_function_eq_langevin (x : ℝ) (hx : 0 < x) :
    deriv (fun x ↦ log (sinh x / x)) x = cosh x / sinh x - 1 / x := by
  have hder : HasDerivAt (fun x ↦ log (sinh x / x)) _ x :=
    ((hasDerivAt_id' _).sinh.fun_div (hasDerivAt_id' _) (by positivity)).log (by positivity)
  rw [hder.deriv]
  field_simp

/-- For the Debye molar polarisation P = a + b/t, the temperature sensitivity t · d(ln P)/dt equals −y/(1 + y), where y = b/(at) is the ratio of the orientational to the induced term. -/
theorem debye_temperature_sensitivity_eq_neg_orientational_share (a b t : ℝ) (ha : 0 < a) (hb : 0 < b) (ht : 0 < t) :
    t * deriv (fun t ↦ log (a + b / t)) t = (-(b / (a * t))) / (1 + b / (a * t)) := by
  have hder : HasDerivAt (fun t ↦ log (a + b / t)) _ t :=
    (((hasDerivAt_const _ b).fun_div (hasDerivAt_id' _) (by positivity)).const_add a).log (by positivity)
  rw [hder.deriv]
  field_simp
  ring

/-- For positive u ≠ 1, the expression 1 + 3u/(1 − u) for the relative permittivity equals 3/(1 − u) − 2. -/
theorem permittivity_in_pole_form (uu : ℝ) (huu : 0 < uu) (hne : 1 - uu ≠ 0) :
    1 + 3 * uu / (1 - uu) = 3 / (1 - uu) - 2 := by
  field_simp
  ring

/-- The chord of the parabola P = a + bv − bqv²/3 between two distinct inverse temperatures v1 and v2 has slope b(1 − q(v1 + v2)/3). -/
theorem chord_slope_of_quantum_corrected_debye_plot (a b v1 v2 q : ℝ) (ha : 0 < a) (hb : 0 < b) (hv1 : 0 < v1) (hv2 : 0 < v2) (hq : 0 < q)
    (hne : v1 - v2 ≠ 0) :
    (a + b * v1 - b * q * v1 ^ 2 / 3 - (a + b * v2 - b * q * v2 ^ 2 / 3)) / (v1 - v2) = b * (1 - q * (v1 + v2) / 3) := by
  field_simp
  ring

/-- The line through the point of the parabola P = a + bv − bqv²/3 at v1, with the chord slope b(1 − q(v1 + v2)/3), has intercept a + b·q·v1·v2/3 at v = 0. -/
theorem chord_intercept_of_quantum_corrected_debye_plot (a b v1 v2 q : ℝ) (ha : 0 < a) (hb : 0 < b) (hv1 : 0 < v1) (hv2 : 0 < v2) (hq : 0 < q) :
    a + b * v1 - b * q * v1 ^ 2 / 3 - v1 * b * (1 - q * (v1 + v2) / 3) = a + b * q * v1 * v2 / 3 := by
  ring

end TheLangevinFunctionAndTheDebye
